import Mathlib

/-!
# Plaquette weights of the ℤ₂ lattice gauge theory in terms of cosh and tanh

In the ℤ₂ gauge theory on a hypercubic lattice, each link carries a variable ±1, and each plaquette (elementary square) p carries the product σₚ = ±1 of its four link variables. The weight of a configuration is the product over all plaquettes of exp(βσₚ), where β > 0 is the dimensionless coupling. In the theorems, b is this coupling β, so tanh b is the expansion parameter at small coupling. A plaquette is called frustrated if σₚ = −1 and unfrustrated if σₚ = +1. The two theorems are the two cases of the identity exp(βσₚ) = cosh β · (1 + σₚ tanh β), which is the first step in writing the partition function and the Wilson loop as sums over surfaces of plaquettes.
-/

open Real

namespace PlaquetteWeightsOfTheLatticeGauge

/-- For coupling b > 0, the weight exp(b) of an unfrustrated plaquette (σₚ = +1) equals cosh b · (1 + tanh b). -/
theorem unfrustrated_plaquette_weight_eq_cosh_mul_one_add_tanh (b : ℝ) (hb : 0 < b) :
    exp b = cosh b * (1 + tanh b) := by
  simp only [Real.sinh_eq, Real.cosh_eq, Real.tanh_eq_sinh_div_cosh]
  field_simp
  ring

/-- For coupling b > 0, the weight exp(−b) of a frustrated plaquette (σₚ = −1) equals cosh b · (1 − tanh b). -/
theorem frustrated_plaquette_weight_eq_cosh_mul_one_sub_tanh (b : ℝ) (hb : 0 < b) :
    exp (-b) = cosh b * (1 - tanh b) := by
  simp only [Real.sinh_eq, Real.cosh_eq, Real.tanh_eq_sinh_div_cosh]
  field_simp
  ring

end PlaquetteWeightsOfTheLatticeGauge
